import Mathlib

/-!
# Derivatives of the ballistic current in a one-mode transistor channel

A ballistic transistor channel has one spin-degenerate mode and transmits exactly those electrons whose energy exceeds a barrier top E. Its internal source and drain nodes are equilibrium reservoirs at temperature T > 0. Let q be the elementary charge, φ = k_BT/q the thermal voltage and G₀ = 2q²/h the conductance quantum. The drive u = (μ_src − E)/q measures the height of the source electrochemical potential μ_src above the barrier top. The channel voltage v is the drain node potential minus the source node potential.

In the theorems, x = u/φ is the reduced drive and w = v/φ > 0 is the reduced channel voltage. The Landauer formula gives the reduced current

I/(G₀φ) = log(1 + exp x) − log(1 + exp(x − w)),

where I is the current and log the natural logarithm. The theorems take this expression as given and differentiate it.
-/

open Real

namespace DerivativesOfTheBallisticCurrentIn

/-- At fixed reduced channel voltage w > 0, the derivative of the reduced current with respect to the reduced drive x is 1/(1 + exp(−x)) − 1/(1 + exp(w − x)). This is the Fermi occupation of the source minus that of the drain, both at the barrier top. -/
theorem reduced_current_deriv_drive_eq_occupation_difference (x w : ℝ) (hw : 0 < w) :
    deriv (fun x ↦ log (1 + exp x) - log (1 + exp (x - w))) x = 1 / (1 + exp (-x)) - 1 / (1 + exp (w - x)) := by
  have hder : HasDerivAt (fun x ↦ log (1 + exp x) - log (1 + exp (x - w))) _ x :=
    (((hasDerivAt_id' _).exp.const_add 1).log (by positivity)).fun_sub ((((hasDerivAt_id' _).sub_const w).exp.const_add 1).log (by positivity))
  rw [hder.deriv]
  simp only [Real.exp_add, Real.exp_sub, Real.exp_neg]
  field_simp
  ring

/-- At fixed reduced drive x and for w > 0, the derivative of the reduced current with respect to the reduced channel voltage w is 1/(1 + exp(w − x)), the Fermi occupation of the drain at the barrier top. -/
theorem reduced_current_deriv_channel_voltage_eq_drain_occupation (x w : ℝ) (hw : 0 < w) :
    deriv (fun w ↦ log (1 + exp x) - log (1 + exp (x - w))) w = 1 / (1 + exp (w - x)) := by
  have hder : HasDerivAt (fun w ↦ log (1 + exp x) - log (1 + exp (x - w))) _ w :=
    ((((hasDerivAt_id' _).const_sub x).exp.const_add 1).log (by positivity)).const_sub (log (1 + exp x))
  rw [hder.deriv]
  simp only [Real.exp_add, Real.exp_sub, Real.exp_neg]
  field_simp
  ring

end DerivativesOfTheBallisticCurrentIn
